import Mathlib

/-!
# Coarsening of Ag₃Sn precipitates in tin: size flow and corrections to the rate

Spherical precipitates, such as Ag₃Sn in tin, coarsen by solute diffusion (diffusivity D), assuming Henry's and Raoult's laws and equal atomic volumes. u is particle radius over critical radius r_c, and τ = ln(r_c/r₀), with r₀ constant. In self-similar coarsening, du/dτ is (u−1−νu³)/(νu²) under diffusion control and (u−1−νu²)/(νu) under interface control, where ν is a dimensionless growth constant.

ps is the solute atomic fraction in the precipitate; xs, or y as a variable, is the solubility (atomic fraction) at a flat interface. Finite solubility multiplies the cube-law rate constant K by f = (1−xs)/(1−xs/ps)².

For interface resistance, a is the particle radius and z = D/k, with k the interface transfer coefficient. For temperature dependence, tt is the absolute temperature, K ∝ exp(−a/tt)/tt, and a = (Q+H)/R, with diffusion activation energy Q, heat of solution H and gas constant R.
-/

open Real

namespace CoarseningOfAgSnPrecipitatesIn

/-- Under diffusion control with ν = 4/27, the velocity du/dτ of the scaled radius equals −(u − 3/2)²(u + 3)/u² for u > 0, with a double zero at u = 3/2. -/
theorem diffusion_controlled_size_velocity_factorization (u : ℝ) (hu : 0 < u) :
    (u - 1 - 4 * u ^ 3 / 27) / (4 * u ^ 2 / 27) = (-(u - 3 / 2) ^ 2) * (u + 3) / u ^ 2 := by
  ring

/-- The derivative of the factor f with respect to the solubility y is 2/ps − 1 at y = 0. -/
theorem solubility_factor_slope_at_zero_solubility (ps : ℝ) (hps : 0 < ps) (hne : (1 - 0 / ps) ^ 2 ≠ 0) :
    deriv (fun y ↦ (1 - y) / (1 - y / ps) ^ 2) 0 = 2 / ps - 1 := by
  have hder : HasDerivAt (fun y ↦ (1 - y) / (1 - y / ps) ^ 2) _ 0 :=
    ((hasDerivAt_id' _).const_sub 1).fun_div ((((hasDerivAt_id' _).div_const ps).const_sub 1).fun_pow 2) (by positivity)
  rw [hder.deriv]
  ring

/-- For xs ≠ ps and ps ≠ 1, the factor f equals ps²(1 − ps)/(ps − xs)² times 1 + (ps − xs)/(1 − ps). -/
theorem solubility_factor_in_terms_of_composition_gap (xs ps : ℝ) (hxs : 0 < xs) (hps : 0 < ps) (hne : (1 - xs / ps) ^ 2 ≠ 0)
    (hne1 : (ps - xs) ^ 2 ≠ 0) (hne2 : 1 - ps ≠ 0) :
    (1 - xs) / (1 - xs / ps) ^ 2 = ps ^ 2 * (1 - ps) / (ps - xs) ^ 2 * (1 + (ps - xs) / (1 - ps)) := by
  field_simp
  ring

/-- The factor a/(a + z), by which interface resistance multiplies the growth rate of a particle of radius a, has derivative −1/a with respect to the kinetic length z at z = 0. -/
theorem interface_resistance_factor_slope_at_zero_kinetic_length (a : ℝ) (ha : 0 < a) (hne : a + 0 ≠ 0) :
    deriv (fun z ↦ a / (a + z)) 0 = (-1) / a := by
  have hder : HasDerivAt (fun z ↦ a / (a + z)) _ 0 :=
    (hasDerivAt_const _ a).fun_div ((hasDerivAt_id' _).const_add a) (by positivity)
  rw [hder.deriv]
  field_simp
  ring

/-- Under interface control with ν = 1/4, the velocity du/dτ of the scaled radius equals −(2 − u)²/u for u > 0, with a double zero at u = 2. -/
theorem interface_controlled_size_velocity_factorization (u : ℝ) (hu : 0 < u) :
    (u - 1 - u ^ 2 / 4) / (u / 4) = (-(2 - u) ^ 2) / u := by
  ring

/-- The squared temperature tt² times the temperature derivative of ln(exp(−a/tt)/tt) equals a − tt. This is the apparent activation energy of K, Q + H − R·tt, divided by R. -/
theorem apparent_activation_energy_of_rate_constant (a tt : ℝ) (ha : 0 < a) (htt : 0 < tt) :
    tt ^ 2 * deriv (fun tt ↦ log (exp ((-a) / tt) / tt)) tt = a - tt := by
  have hder : HasDerivAt (fun tt ↦ log (exp ((-a) / tt) / tt)) _ tt :=
    (((hasDerivAt_const _ (-a)).fun_div (hasDerivAt_id' _) (by positivity)).exp.fun_div (hasDerivAt_id' _) (by positivity)).log (by positivity)
  rw [hder.deriv]
  field_simp
  ring

end CoarseningOfAgSnPrecipitatesIn
